import Mathlib

/-!
# Interface and volume charge in a gate insulator on GaN

A gate insulator on n-type GaN carries charge at its interface with the semiconductor and a uniform charge in its volume. The problem is one-dimensional: the gate metal ends at position 0, and GaN begins where the insulator ends. The position x is the distance from the gate metal, and t is the insulator thickness. S > 0 is the total sheet charge per area on the semiconductor side, that is, the net interface charge, with the bound polarisation charge included, plus the space charge in GaN. r > 0 is the charge per volume in the insulator, and ep is the insulator's permittivity. Two films of thicknesses ta and tb have the same S, r and ep. The voltage across the insulator is the potential of its gate side minus that of its semiconductor side.
-/

open Real

namespace InterfaceAndVolumeChargeInA

/-- The displacement −S − r(t − x) in the insulator has the derivative r with respect to the position x, which is the volume charge density. -/
theorem deriv_insulator_displacement_eq_charge_density (x t S r : ℝ) (hx : 0 < x) (ht : 0 < t) (hS : 0 < S) (hr : 0 < r) :
    deriv (fun x ↦ (-S) - r * (t - x)) x = r := by
  have hder : HasDerivAt (fun x ↦ (-S) - r * (t - x)) _ x :=
    (((hasDerivAt_id' _).const_sub t).const_mul r).const_sub (-S)
  rw [hder.deriv]
  ring

/-- With the voltage across a film of thickness t given by −S t/ep − r t²/(2 ep), the voltage difference between films of different thicknesses ta and tb, divided by tb − ta, is −(S + r(ta + tb)/2)/ep. -/
theorem insulator_voltage_secant_between_two_thicknesses (S r ep ta tb : ℝ) (hS : 0 < S) (hr : 0 < r) (hep : 0 < ep) (hta : 0 < ta) (htb : 0 < tb)
    (hne : tb - ta ≠ 0) :
    ((-S) * tb / ep - r * tb ^ 2 / (2 * ep) - ((-S) * ta / ep - r * ta ^ 2 / (2 * ep))) / (tb - ta) = (-(S + r * (ta + tb) / 2)) / ep := by
  field_simp
  ring

end InterfaceAndVolumeChargeInA
